import Mathlib

/-!
# Steady stress and average potential in a metal interconnect tree

A loop-free tree of metal branches carries electric current, but no atoms pass its ends. Temperature, atomic volume om > 0 and effective charge number Z* < 0 are uniform. Stress is positive in tension, and ez = e|Z*|, with e the elementary charge.

At position x along a branch, the electric potential is p·x + r·x², with coefficients p and r, and the steady stress is ez/om times the difference between q, the volume average of the potential over the tree, and the local potential. The force on an atom from field and electron wind is ez times the potential gradient; the force from stress is om times the stress gradient.

In a tree of uniform thickness, one branch of width w and length ell carries no current and has the potential pb throughout. The other branches have total area ab, and sb is the sum of their areas times their mean potentials.
-/

open Real

namespace SteadyStressAndAveragePotentialIn

/-- For a potential quadratic in x and the stress ez/om · (q − p·x − r·x²), the electrical force (with electron wind) and the stress force on an atom add up to zero. -/
theorem electrical_and_stress_forces_cancel_for_quadratic_potential (x ez om p r q : ℝ) (hx : 0 < x) (hez : 0 < ez) (hom : 0 < om) (hp : 0 < p) (hr : 0 < r)
    (hq : 0 < q) :
    ez * deriv (fun x ↦ p * x + r * x ^ 2) x + om * deriv (fun x ↦ ez / om * (q - p * x - r * x ^ 2)) x = 0 := by
  have hder1 : HasDerivAt (fun x ↦ p * x + r * x ^ 2) _ x :=
    ((hasDerivAt_id' _).const_mul p).fun_add (((hasDerivAt_id' _).fun_pow 2).const_mul r)
  have hder2 : HasDerivAt (fun x ↦ ez / om * (q - p * x - r * x ^ 2)) _ x :=
    ((((hasDerivAt_id' _).const_mul p).const_sub q).fun_sub (((hasDerivAt_id' _).fun_pow 2).const_mul r)).const_mul (ez / om)
  rw [hder1.deriv, hder2.deriv]
  field_simp
  ring

/-- The derivative of the tree's average potential with respect to the width w of the currentless branch is ell·(ab·pb − sb)/(ab + ell·w)². -/
theorem deriv_average_potential_wrt_idle_branch_width (w ell sb ab pb : ℝ) (hw : 0 < w) (hell : 0 < ell) (hsb : 0 < sb) (hab : 0 < ab)
    (hpb : 0 < pb) :
    deriv (fun w ↦ (sb + ell * w * pb) / (ab + ell * w)) w = ell * (ab * pb - sb) / (ab + ell * w) ^ 2 := by
  have hder : HasDerivAt (fun w ↦ (sb + ell * w * pb) / (ab + ell * w)) _ w :=
    ((((hasDerivAt_id' _).const_mul ell).mul_const pb).const_add sb).fun_div (((hasDerivAt_id' _).const_mul ell).const_add ab) (by positivity)
  rw [hder.deriv]
  ring

end SteadyStressAndAveragePotentialIn
